import Mathlib

/-!
# Specific on-resistance and contact field of a balanced superjunction

Stripe-shaped n and p pillars of equal width wd and equal doping density N alternate along x and run along y between flat equipotential contacts at y = 0 and y = Ln. In the off state the pillars are fully depleted and the bottom contact is positive by Vb. In the on state electrons of density N and mobility mb carry the current through the n pillars alone. q is the elementary charge and ep the permittivity. Far from the contacts, P = q·N·wd/(2·ep) is the peak magnitude of the lateral field, and Fv = Vb/Ln is the magnitude of the uniform vertical field. The dopant charge adds a sine series in x to the potential. Its term of odd order n has wavenumber k = nπ/wd and amplitude a = 4·q·N/(π·n·ep·k²) far from the contacts; x is measured from a junction, with an n pillar at 0 < x < wd.
-/

open Real

namespace SpecificOnResistanceAndContactField

/-- The specific on-resistance 2·Ln/(q·mb·N), with pillar length Ln = Vb/Fv and doping density N = 2·ep·P/(q·wd), equals wd·Vb/(mb·ep·P·Fv). -/
theorem specific_on_resistance_from_peak_lateral_and_interior_vertical_field (q ep wd mb Vb P Fv : ℝ) (hq : 0 < q) (hep : 0 < ep) (hwd : 0 < wd) (hmb : 0 < mb)
    (hVb : 0 < Vb) (hP : 0 < P) (hFv : 0 < Fv) :
    2 * (Vb / Fv) / (q * mb * (2 * ep * P / (q * wd))) = wd * Vb / (mb * ep * P * Fv) := by
  field_simp

/-- At the top contact y = 0, the derivative with respect to y of a single sine term of the dopant-charge potential is a·k·tanh(k·Ln/2)·sin(k·x). -/
theorem dopant_potential_term_y_derivative_at_top_contact (x Ln k a : ℝ) (hx : 0 < x) (hLn : 0 < Ln) (hk : 0 < k) (ha : 0 < a) :
    deriv (fun y ↦ a * (1 - cosh (k * (y - Ln / 2)) / cosh (k * Ln / 2)) * sin (k * x)) 0 = a * k * tanh (k * Ln / 2) * sin (k * x) := by
  have hder : HasDerivAt (fun y ↦ a * (1 - cosh (k * (y - Ln / 2)) / cosh (k * Ln / 2)) * sin (k * x)) _ 0 :=
    ((((((hasDerivAt_id' _).sub_const (Ln / 2)).const_mul k).cosh.div_const (cosh (k * Ln / 2))).const_sub 1).const_mul a).mul_const (sin (k * x))
  rw [hder.deriv]
  simp only [Real.sinh_eq, Real.cosh_eq, Real.tanh_eq_sinh_div_cosh]
  field_simp
  ring

end SpecificOnResistanceAndContactField
